import Mathlib

/-!
# Formic acid decomposition on metals: coverage and the volcano curve

Formic acid vapour decomposes on a series of metal surfaces at fixed temperature T and pressure. An empty site gains formate at rate r1, and a formate leaves as CO₂ and ½ H₂ at rate r2. Both steps are irreversible, and the equivalent sites hold only non-interacting formate. E is the formate-forming step's reaction energy minus its value on a reference surface, and x = E/(k_B T). The activation energies shift by al·E and −ga·E, respectively, at fixed prefactors; a and b are r1 and r2 at x = 0. th is the steady formate coverage and tof the steady turnover frequency per site. For relaxation at time t, v1 and v2 stand for r1 and r2, and th0, ths and tht are the initial, steady and current coverages. For the peak shape, r1apex and v2 are r1 and r2 at the maximum of tof, and u is x measured from there.
-/

open Real

namespace FormicAcidDecompositionOnMetalsCoverage

/-- The coverage that relaxes exponentially from th0 towards ths satisfies the rate equation: its time derivative is the formate gain v1·(1 − tht) minus the loss v2·tht. -/
theorem coverage_relaxation_satisfies_rate_balance (v1 v2 t th0 ths tht : ℝ) (hv1 : 0 < v1) (hv2 : 0 < v2) (ht : 0 < t) (hth0 : 0 < th0)
    (eths : ths = v1 / (v1 + v2)) (etht : tht = ths + (th0 - ths) * exp ((-(v1 + v2)) * t)) :
    deriv (fun t ↦ v1 / (v1 + v2) + (th0 - v1 / (v1 + v2)) * exp ((-(v1 + v2)) * t)) t = v1 * (1 - tht) - v2 * tht := by
  subst etht eths
  have hder : HasDerivAt (fun t ↦ v1 / (v1 + v2) + (th0 - v1 / (v1 + v2)) * exp ((-(v1 + v2)) * t)) _ t :=
    (((hasDerivAt_id' _).const_mul (-(v1 + v2))).exp.const_mul (th0 - v1 / (v1 + v2))).const_add (v1 / (v1 + v2))
  rw [hder.deriv]
  field_simp
  ring

/-- At the steady coverage, the rate of formate formation per site, r1·(1 − th), equals the turnover frequency r1·r2/(r1 + r2). -/
theorem formate_formation_rate_eq_turnover_frequency (a b al ga x r1 r2 th tof : ℝ) (ha : 0 < a) (hb : 0 < b) (hal : 0 < al) (hga : 0 < ga)
    (er1 : r1 = a * exp ((-al) * x)) (er2 : r2 = b * exp (ga * x))
    (eth : th = r1 / (r1 + r2)) (etof : tof = r1 * r2 / (r1 + r2)) :
    r1 * (1 - th) = tof := by
  subst etof eth er2 er1
  field_simp
  ring

/-- At the steady coverage, the rate of formate decomposition per site, r2·th, equals the turnover frequency r1·r2/(r1 + r2). -/
theorem formate_decomposition_rate_eq_turnover_frequency (a b al ga x r2 r1 th tof : ℝ) (ha : 0 < a) (hb : 0 < b) (hal : 0 < al) (hga : 0 < ga)
    (er2 : r2 = b * exp (ga * x)) (er1 : r1 = a * exp ((-al) * x))
    (eth : th = r1 / (r1 + r2)) (etof : tof = r1 * r2 / (r1 + r2)) :
    r2 * th = tof := by
  subst etof eth er1 er2
  ring

/-- The derivative of the logarithm of the turnover frequency with respect to x is (al + ga)·th − al, a linear function of the steady coverage. -/
theorem volcano_slope_linear_in_coverage (a b al ga x r1 r2 th : ℝ) (ha : 0 < a) (hb : 0 < b) (hal : 0 < al) (hga : 0 < ga)
    (er1 : r1 = a * exp ((-al) * x)) (er2 : r2 = b * exp (ga * x))
    (eth : th = r1 / (r1 + r2)) :
    deriv (fun x ↦ log (a * exp ((-al) * x) * (b * exp (ga * x)) / (a * exp ((-al) * x) + b * exp (ga * x)))) x = (al + ga) * th - al := by
  subst eth er2 er1
  have hder : HasDerivAt (fun x ↦ log (a * exp ((-al) * x) * (b * exp (ga * x)) / (a * exp ((-al) * x) + b * exp (ga * x)))) _ x :=
    (((((hasDerivAt_id' _).const_mul (-al)).exp.const_mul a).fun_mul (((hasDerivAt_id' _).const_mul ga).exp.const_mul b)).fun_div ((((hasDerivAt_id' _).const_mul (-al)).exp.const_mul a).fun_add (((hasDerivAt_id' _).const_mul ga).exp.const_mul b)) (by positivity)).log (by positivity)
  rw [hder.deriv]
  field_simp
  ring

/-- With r1apex/v2 = al/ga, the mean time per turnover at distance u from the apex, divided by its value at the apex, is (ga·exp(al·u) + al·exp(−ga·u))/(al + ga). -/
theorem inverse_turnover_relative_to_apex (al ga v2 u r1apex : ℝ) (hal : 0 < al) (hga : 0 < ga) (hv2 : 0 < v2)
    (er1apex : r1apex = v2 * al / ga) :
    (exp (al * u) / r1apex + exp ((-ga) * u) / v2) / (1 / r1apex + 1 / v2) = (ga * exp (al * u) + al * exp ((-ga) * u)) / (al + ga) := by
  subst er1apex
  field_simp
  ring

end FormicAcidDecompositionOnMetalsCoverage
